import Mathlib

/-!
# The Gross–Neveu coupling of a dimerised chain

A half-filled chain has static, classical displacements uₙ = (−1)ⁿu. A bond stretched by y has hopping tt − aa·y and elastic energy kk·y²/2: tt is the undistorted hopping, aa the electron–lattice coupling and kk the spring constant. Dimerisation gives the electrons a Dirac mass s = 4·aa·u, expressed as an energy. Chain energies are measured as 2·tt times the energy per site.

The continuum description is the Gross–Neveu model (ħ = v = 1, with v the Fermi velocity). There gg is the squared coupling g², and XX stands for the fermion bilinear Σⱼ ψ̄ⱼψⱼ, summed over flavours and treated as a real number. With the mass as an auxiliary field, the Lagrangian contains the terms −s·XX − s²/(2·gg).

The first theorem assumes gg and XX positive, so the value −gg·XX substituted for the field is negative. The second assumes s, tt, aa and kk positive.
-/

open Real

namespace TheGrossNeveuCouplingOfA

/-- For positive gg and XX, substituting s = −gg·XX into the Lagrangian terms −s·XX − s²/(2·gg) gives the Gross–Neveu interaction term gg·XX²/2. -/
theorem auxiliary_field_substitution_gives_quartic_term (gg XX : ℝ) (hgg : 0 < gg) (hXX : 0 < XX) :
    (-((-gg) * XX)) * XX - ((-gg) * XX) ^ 2 / (2 * gg) = gg * XX ^ 2 / 2 := by
  field_simp
  ring

/-- For positive s, tt, aa and kk, the elastic energy per site 2·kk·u² at displacement u = s/(4·aa), multiplied by 2·tt, equals s²/(2g²) with g² = 2·aa²/(kk·tt). -/
theorem elastic_energy_in_terms_of_gross_neveu_coupling (s tt aa kk : ℝ) (hs : 0 < s) (htt : 0 < tt) (haa : 0 < aa) (hkk : 0 < kk) :
    2 * tt * 2 * kk * (s / (4 * aa)) ^ 2 = s ^ 2 / (2 * (2 * aa ^ 2 / (kk * tt))) := by
  field_simp
  ring

end TheGrossNeveuCouplingOfA
